import Mathlib

/-!
# Semi-superjunction drift region: first-order resistance limits and scaling exponents of the conductance

A semi-superjunction drift region has charge-balanced n and p pillars of equal doping and width in series with a uniform n layer below. Mobility μ and permittivity ε are constant; on-state depletion, pillar end effects and current spreading are left out. The layer thickness and the voltage split minimise the specific resistance R at total voltage BV, which gives

1/R = με y² (a + 8y/27)/BV².

Here y is the vertical field limit, and a is the pillar aspect ratio (length over width of one stripe) times the peak lateral field. With k = 27a/(8y), this reads R = R₀/(1 + k), where R₀ is the resistance if the bottom layer holds the full voltage, and R₀/k that if the pillars do. The logarithms below are of 1/R without the constant factor με/BV².
-/

open Real

namespace SemiSuperjunctionDriftRegionFirstOrder

/-- The first-order bottom-layer form R₀(1 − k), divided by the full resistance R₀/(1 + k), is 1 − k². -/
theorem bottom_layer_approximation_ratio (k : ℝ) (hk : 0 < k) :
    (1 - k) * (1 + k) = 1 - k ^ 2 := by
  ring

/-- The first-order pillar form (R₀/k)(1 − 1/k), divided by the full resistance R₀/(1 + k), is 1 − 1/k². -/
theorem pillar_approximation_ratio (k : ℝ) (hk : 0 < k) :
    (1 - 1 / k) * (1 + k) / k = 1 - 1 / k ^ 2 := by
  field_simp
  ring

/-- The local scaling exponent of the conductance 1/R in the vertical field limit y, at fixed a, is 2 + 1/(1 + k) with k = 27a/(8y). -/
theorem conductance_exponent_vertical_field (y a : ℝ) (hy : 0 < y) (ha : 0 < a) :
    y * deriv (fun y ↦ log (y ^ 2 * (a + 8 * y / 27))) y = 2 + 1 / (1 + 27 * a / (8 * y)) := by
  have hder : HasDerivAt (fun y ↦ log (y ^ 2 * (a + 8 * y / 27))) _ y :=
    (((hasDerivAt_id' _).fun_pow 2).fun_mul ((((hasDerivAt_id' _).const_mul 8).div_const 27).const_add a)).log (by positivity)
  rw [hder.deriv]
  field_simp
  ring

/-- The local scaling exponent of the conductance 1/R in a, the product of aspect ratio and peak lateral field, at fixed y, is k/(1 + k) with k = 27a/(8y). -/
theorem conductance_exponent_aspect_ratio_times_lateral_field (y a : ℝ) (hy : 0 < y) (ha : 0 < a) :
    a * deriv (fun a ↦ log (y ^ 2 * (a + 8 * y / 27))) a = 27 * a / (8 * y) / (1 + 27 * a / (8 * y)) := by
  have hder : HasDerivAt (fun a ↦ log (y ^ 2 * (a + 8 * y / 27))) _ a :=
    (((hasDerivAt_id' _).add_const (8 * y / 27)).const_mul (y ^ 2)).log (by positivity)
  rw [hder.deriv]
  field_simp
  ring

end SemiSuperjunctionDriftRegionFirstOrder
